import Mathlib

/-!
# Ternary Alloy Composition from Two Growth Rates

A binary film with group-III element A grows steadily; then a second group-III element B is added and a ternary film grows. The incorporation flux of A stays the same. jA and jB are the net numbers of A and B atoms incorporated per substrate area and time. v1 and v2 are the film volumes per group-III atom in the binary and the ternary, so the growth rates (thickness per time) are jA · v1 and (jA + jB) · v2.

x is the share of B among the group-III atoms of the ternary. D = (a_B − a_A)/a_A, where a_A and a_B are the cubic lattice parameters of the relaxed binaries of A and B, with a_B > a_A. The ternary is relaxed and follows Vegard's law, so the volume ratio v2/v1 is (1 + D · x)³ and the ratio of binary to ternary growth rate is (1 − x)/(1 + D · x)³.
-/

open Real

namespace TernaryAlloyCompositionFromTwoGrowth

/-- The derivative of the logarithm of the binary-to-ternary growth rate ratio with respect to the fraction x of B is −1/(1 − x) − 3D/(1 + D · x). -/
theorem deriv_log_growth_rate_ratio (x D : ℝ) (hx : 0 < x) (hD : 0 < D) (hne : 1 - x ≠ 0) :
    deriv (fun x ↦ log ((1 - x) / (1 + D * x) ^ 3)) x = (-1) / (1 - x) - 3 * D / (1 + D * x) := by
  have hder : HasDerivAt (fun x ↦ log ((1 - x) / (1 + D * x) ^ 3)) _ x :=
    (((hasDerivAt_id' _).const_sub 1).fun_div ((((hasDerivAt_id' _).const_mul D).const_add 1).fun_pow 3) (by positivity)).log (by positivity)
  rw [hder.deriv]
  field_simp
  ring

/-- At x = 0, the derivative of the volume ratio (1 + D · x)³ with respect to the fraction x of B is 3D. -/
theorem deriv_volume_ratio_at_zero (D : ℝ) (hD : 0 < D) :
    deriv (fun x ↦ (1 + D * x) ^ 3) 0 = 3 * D := by
  have hder : HasDerivAt (fun x ↦ (1 + D * x) ^ 3) _ 0 :=
    (((hasDerivAt_id' _).const_mul D).const_add 1).fun_pow 3
  rw [hder.deriv]
  ring

/-- The volume ratio minus its tangent at x = 0 equals 3D²x² + D³x³. -/
theorem volume_ratio_sub_tangent (x D : ℝ) (hx : 0 < x) (hD : 0 < D) :
    (1 + D * x) ^ 3 - (1 + 3 * D * x) = 3 * D ^ 2 * x ^ 2 + D ^ 3 * x ^ 3 := by
  ring

/-- The chord of the volume ratio from x = 0 to x = 1, minus the volume ratio itself, equals 3D²x(1 − x) + D³x(1 − x²). -/
theorem chord_sub_volume_ratio (x D : ℝ) (hx : 0 < x) (hD : 0 < D) :
    1 + ((1 + D) ^ 3 - 1) * x - (1 + D * x) ^ 3 = 3 * D ^ 2 * x * (1 - x) + D ^ 3 * x * (1 - x ^ 2) := by
  ring

end TernaryAlloyCompositionFromTwoGrowth
